import Mathlib

/-!
# Boundary lines of silicon oxynitride in the Si–N–O predominance diagram

Pure condensed Si, Si₃N₄ (A), Si₂N₂O (B) and SiO₂ (C) contact an ideal-gas reservoir at fixed temperature T, with x=ln(p(N₂)/p°), y=ln(p(O₂)/p°) and p°=1 bar. The standard formation Gibbs energies of A, B, C per mole of formula units, divided by RT, are ga, gb, gc. The potentials wA, wB, wC are the formation Gibbs energies at the reservoir pressures, per mole of silicon, divided by RT. Silicon has potential zero; the phase of lowest potential is stable. LK1, LK2, LK are the natural logarithms of the equilibrium constants K₁, K₂, K of 4Si₃N₄+3O₂=6Si₂N₂O+2N₂, 2Si₂N₂O+3O₂=4SiO₂+2N₂ and Si₃N₄+SiO₂=2Si₂N₂O, respectively. Y1, Y2, Y3, Y4 are the values of y at given x on the A/B, B/C, A/C and Si/B equilibrium lines. The expressions for the potentials, logarithmic constants and lines enter as hypotheses.
-/

open Real

namespace BoundaryLinesOfSiliconOxynitrideIn

/-- The nitride/oxynitride line Y1 has slope 2/3 in x and intercept −(ln K₁)/3. -/
theorem nitride_oxynitride_line_from_equilibrium_constant (x ga gb LK1 Y1 : ℝ) (eLK1 : LK1 = 4 * ga - 6 * gb)
    (eY1 : Y1 = 2 * x / 3 + 2 * gb - 4 * ga / 3) :
    Y1 = 2 * x / 3 - LK1 / 3 := by
  subst eY1 eLK1
  ring

/-- Twelve times the potential difference wB − wA of oxynitride and nitride equals 2x − 3y − ln K₁, the logarithm of the reaction quotient for oxidizing nitride to oxynitride minus that of the equilibrium constant. -/
theorem nitride_oxynitride_potential_difference_mass_action_form (x y ga gb LK1 wA wB : ℝ) (eLK1 : LK1 = 4 * ga - 6 * gb) (ewA : wA = ga / 3 - 2 * x / 3)
    (ewB : wB = gb / 2 - x / 2 - y / 4) :
    12 * (wB - wA) = 2 * x - 3 * y - LK1 := by
  subst ewB ewA eLK1
  ring

/-- The potential of the oxynitride minus that of the nitride is −1/4 times the height y − Y1 above the nitride/oxynitride line. -/
theorem nitride_oxynitride_potential_difference_from_height_above_line (x y ga gb Y1 wA wB : ℝ) (eY1 : Y1 = 2 * x / 3 + 2 * gb - 4 * ga / 3)
    (ewA : wA = ga / 3 - 2 * x / 3) (ewB : wB = gb / 2 - x / 2 - y / 4) :
    wB - wA = (-(y - Y1)) / 4 := by
  subst ewB ewA eY1
  ring

/-- The oxynitride/silica line Y2 has slope 2/3 in x and intercept −(ln K₂)/3. -/
theorem oxynitride_silica_line_from_equilibrium_constant (x gb gc LK2 Y2 : ℝ) (eLK2 : LK2 = 2 * gb - 4 * gc)
    (eY2 : Y2 = 2 * x / 3 + 4 * gc / 3 - 2 * gb / 3) :
    Y2 = 2 * x / 3 - LK2 / 3 := by
  subst eY2 eLK2
  ring

/-- Four times the potential difference wC − wB of silica and oxynitride equals 2x − 3y − ln K₂, the logarithm of the reaction quotient for oxidizing oxynitride to silica minus that of the equilibrium constant. -/
theorem oxynitride_silica_potential_difference_mass_action_form (x y gb gc LK2 wB wC : ℝ) (eLK2 : LK2 = 2 * gb - 4 * gc)
    (ewB : wB = gb / 2 - x / 2 - y / 4) (ewC : wC = gc - y) :
    4 * (wC - wB) = 2 * x - 3 * y - LK2 := by
  subst ewC ewB eLK2
  ring

/-- The potential of silica minus that of the oxynitride is −3/4 times the height y − Y2 above the oxynitride/silica line. -/
theorem oxynitride_silica_potential_difference_from_height_above_line (x y gb gc Y2 wB wC : ℝ) (eY2 : Y2 = 2 * x / 3 + 4 * gc / 3 - 2 * gb / 3)
    (ewB : wB = gb / 2 - x / 2 - y / 4) (ewC : wC = gc - y) :
    wC - wB = (-3) * (y - Y2) / 4 := by
  subst ewC ewB eY2
  ring

/-- The equilibrium constants of the two oxidation reactions satisfy ln K₁ − ln K₂ = 4 ln K, where K belongs to Si₃N₄ + SiO₂ = 2Si₂N₂O. -/
theorem log_oxidation_constants_differ_by_four_log_k (ga gb gc LK LK1 LK2 : ℝ) (eLK : LK = ga + gc - 2 * gb) (eLK1 : LK1 = 4 * ga - 6 * gb)
    (eLK2 : LK2 = 2 * gb - 4 * gc) :
    LK1 - LK2 = 4 * LK := by
  subst eLK2 eLK1 eLK
  ring

/-- At any nitrogen pressure, the signed distance Y2 − Y1 in y from the nitride/oxynitride line to the oxynitride/silica line is (4/3) ln K. -/
theorem oxynitride_lines_separation_eq_four_thirds_log_k (x ga gb gc LK Y1 Y2 : ℝ) (eLK : LK = ga + gc - 2 * gb)
    (eY1 : Y1 = 2 * x / 3 + 2 * gb - 4 * ga / 3)
    (eY2 : Y2 = 2 * x / 3 + 4 * gc / 3 - 2 * gb / 3) :
    Y2 - Y1 = 4 * LK / 3 := by
  subst eY2 eY1 eLK
  ring

/-- The potential of silica minus that of the nitride is the negative of the height y − Y3 above the nitride/silica line. -/
theorem nitride_silica_potential_difference_from_height_above_line (x y ga gc Y3 wA wC : ℝ) (eY3 : Y3 = 2 * x / 3 + gc - ga / 3)
    (ewA : wA = ga / 3 - 2 * x / 3) (ewC : wC = gc - y) :
    wC - wA = -(y - Y3) := by
  subst ewC ewA eY3
  ring

/-- At any nitrogen pressure, the signed distance Y3 − Y1 in y from the nitride/oxynitride line to the nitride/silica line is ln K. -/
theorem nitride_oxynitride_to_nitride_silica_line_distance_eq_log_k (x ga gb gc LK Y1 Y3 : ℝ) (eLK : LK = ga + gc - 2 * gb)
    (eY1 : Y1 = 2 * x / 3 + 2 * gb - 4 * ga / 3) (eY3 : Y3 = 2 * x / 3 + gc - ga / 3) :
    Y3 - Y1 = LK := by
  subst eY3 eY1 eLK
  ring

/-- At any nitrogen pressure, the signed distance Y2 − Y3 in y from the nitride/silica line to the oxynitride/silica line is (ln K)/3. -/
theorem nitride_silica_to_oxynitride_silica_line_distance_eq_third_log_k (x ga gb gc LK Y2 Y3 : ℝ) (eLK : LK = ga + gc - 2 * gb)
    (eY2 : Y2 = 2 * x / 3 + 4 * gc / 3 - 2 * gb / 3) (eY3 : Y3 = 2 * x / 3 + gc - ga / 3) :
    Y2 - Y3 = LK / 3 := by
  subst eY3 eY2 eLK
  ring

/-- The potential of the oxynitride, measured from elemental silicon, is −1/4 times the height y − Y4 above the silicon/oxynitride line. -/
theorem oxynitride_potential_from_height_above_silicon_line (x y gb Y4 wB : ℝ) (eY4 : Y4 = 2 * gb - 2 * x) (ewB : wB = gb / 2 - x / 2 - y / 4) :
    wB = (-(y - Y4)) / 4 := by
  subst ewB eY4
  ring

end BoundaryLinesOfSiliconOxynitrideIn
